import Mathlib

/-!
# Film stress and melt viscosity from ripple growth

A thin elastic film under compression lies on a shallow layer of viscous liquid above a rigid wafer. Small ripples of wavenumber kk in the film grow or decay exponentially at the rate called rate. The premise is the growth law of the lubrication limit, rate = Hs³·kk⁴·(Fs − Ds·kk²)/(12·et), with liquid depth Hs, compressive force per unit width Fs, film bending stiffness Ds and liquid viscosity et. The number cc is a common positive scale factor.

Written as rate = As·kk⁴ − Bs·kk⁶, the law has the coefficients As = Hs³·Fs/(12·et) and Bs = Hs³·Ds/(12·et), which are obtained from measured rates. The compressive film stress sigS is inferred from As, Bs, the film thickness hs and the film's plane-strain modulus Es. The inferred liquid viscosity etaS follows from Bs, hs, Es and the liquid depth Hs.
-/

open Real

namespace FilmStressAndMeltViscosityFrom

/-- Multiplying the compressive force, the bending stiffness and the viscosity by the same positive factor leaves the ripple growth rate unchanged. -/
theorem growth_rate_unchanged_by_common_scaling (kk Hs Fs Ds et cc rate : ℝ) (hkk : 0 < kk) (hHs : 0 < Hs) (hFs : 0 < Fs) (hDs : 0 < Ds)
    (het : 0 < et) (hcc : 0 < cc)
    (erate : rate = Hs ^ 3 * kk ^ 4 * (Fs - Ds * kk ^ 2) / (12 * et)) :
    Hs ^ 3 * kk ^ 4 * (cc * Fs - cc * Ds * kk ^ 2) / (12 * (cc * et)) = rate := by
  subst erate
  field_simp

/-- At fixed modulus and growth-law coefficients, a small relative change in the film thickness changes the inferred stress by twice that relative amount, to first order. -/
theorem stress_sensitivity_to_film_thickness (hs Es As Bs sigS : ℝ) (hhs : 0 < hs) (hEs : 0 < Es) (hAs : 0 < As) (hBs : 0 < Bs)
    (esigS : sigS = Es * hs ^ 2 * As / (12 * Bs)) :
    hs * deriv (fun hs ↦ Es * hs ^ 2 * As / (12 * Bs)) hs = 2 * sigS := by
  subst esigS
  have hder : HasDerivAt (fun hs ↦ Es * hs ^ 2 * As / (12 * Bs)) _ hs :=
    ((((hasDerivAt_id' _).fun_pow 2).const_mul Es).mul_const As).div_const (12 * Bs)
  rw [hder.deriv]
  ring

/-- At fixed modulus, liquid depth and coefficient Bs, a small relative change in the film thickness changes the inferred viscosity by three times that relative amount, to first order. -/
theorem viscosity_sensitivity_to_film_thickness (Hs hs Es Bs etaS : ℝ) (hHs : 0 < Hs) (hhs : 0 < hs) (hEs : 0 < Es) (hBs : 0 < Bs)
    (eetaS : etaS = Es * Hs ^ 3 * hs ^ 3 / (144 * Bs)) :
    hs * deriv (fun hs ↦ Es * Hs ^ 3 * hs ^ 3 / (144 * Bs)) hs = 3 * etaS := by
  subst eetaS
  have hder : HasDerivAt (fun hs ↦ Es * Hs ^ 3 * hs ^ 3 / (144 * Bs)) _ hs :=
    (((hasDerivAt_id' _).fun_pow 3).const_mul (Es * Hs ^ 3)).div_const (144 * Bs)
  rw [hder.deriv]
  ring

/-- At fixed modulus, film thickness and coefficient Bs, a small relative change in the liquid depth changes the inferred viscosity by three times that relative amount, to first order. -/
theorem viscosity_sensitivity_to_liquid_depth (Hs hs Es Bs etaS : ℝ) (hHs : 0 < Hs) (hhs : 0 < hs) (hEs : 0 < Es) (hBs : 0 < Bs)
    (eetaS : etaS = Es * Hs ^ 3 * hs ^ 3 / (144 * Bs)) :
    Hs * deriv (fun Hs ↦ Es * Hs ^ 3 * hs ^ 3 / (144 * Bs)) Hs = 3 * etaS := by
  subst eetaS
  have hder : HasDerivAt (fun Hs ↦ Es * Hs ^ 3 * hs ^ 3 / (144 * Bs)) _ Hs :=
    ((((hasDerivAt_id' _).fun_pow 3).const_mul Es).mul_const (hs ^ 3)).div_const (144 * Bs)
  rw [hder.deriv]
  ring

/-- The ratio of inferred stress to inferred viscosity equals 12·As/(Hs³·hs), an expression that contains neither the plane-strain modulus nor the coefficient Bs. -/
theorem stress_viscosity_ratio_without_modulus (Hs hs Es As Bs etaS sigS : ℝ) (hHs : 0 < Hs) (hhs : 0 < hs) (hEs : 0 < Es)
    (hAs : 0 < As) (hBs : 0 < Bs) (eetaS : etaS = Es * Hs ^ 3 * hs ^ 3 / (144 * Bs))
    (esigS : sigS = Es * hs ^ 2 * As / (12 * Bs)) :
    sigS / etaS = 12 * As / (Hs ^ 3 * hs) := by
  subst esigS eetaS
  field_simp
  ring

end FilmStressAndMeltViscosityFrom
